import Mathlib

/-!
# Charge and Fermi energy in a saturated ballistic channel: equilibrium versus half-filled quantum capacitance

A ballistic two-dimensional electron gas at zero temperature has one isotropic parabolic subband, spin degeneracy 2 and valley degeneracy gs. Here qs is the elementary charge, hb is ħ, Cs the gate insulator capacitance per area, and Vs the overdrive measured from band-edge alignment with the source Fermi level. The band mass is r·mCs, with mass scale mCs = π·hb²·Cs/(gs·qs²).

At the barrier top, the source Fermi energy E_F above the band edge and the charge magnitude per area Q obey the gate relation Vs = E_F/qs + Q/Cs. The equilibrium quantum capacitance is C_Q = qs²·gs·r·mCs/(π·hb²). With the drain saturated, only forward-moving states are filled, so Q = C_Q·E_F/(2·qs); C_Q/2 is the half-filled quantum capacitance. Using the equilibrium relation Q = C_Q·E_F/qs instead is wrong in saturation, because it also counts the empty backward-moving states.
-/

open Real

namespace ChargeAndFermiEnergyInA

/-- At band mass r·mCs, the equilibrium quantum capacitance equals r·Cs. -/
theorem equilibrium_quantum_capacitance_eq_mass_ratio_mul_insulator_capacitance (gs qs hb Cs r mCs : ℝ) (hgs : 0 < gs) (hqs : 0 < qs) (hhb : 0 < hb) (hCs : 0 < Cs)
    (hr : 0 < r) (emCs : mCs = π * hb ^ 2 * Cs / (gs * qs ^ 2)) :
    qs ^ 2 * gs * (r * mCs) / (π * hb ^ 2) = r * Cs := by
  subst emCs
  field_simp

/-- If the charge is taken from the equilibrium relation Q = C_Q·E_F/qs, which is wrong in saturation, the Fermi energy qs·Vs/(1 + r) satisfies the gate relation. -/
theorem wrong_fermi_energy_satisfies_gate_relation_with_equilibrium_charge (gs qs hb Vs Cs r mCs : ℝ) (hgs : 0 < gs) (hqs : 0 < qs) (hhb : 0 < hb) (hVs : 0 < Vs)
    (hCs : 0 < Cs) (hr : 0 < r) (emCs : mCs = π * hb ^ 2 * Cs / (gs * qs ^ 2)) :
    qs * Vs / (1 + r) / qs + qs ^ 2 * gs * (r * mCs) / (π * hb ^ 2) * (qs * Vs / (1 + r)) / (qs * Cs) = Vs := by
  subst emCs
  field_simp

/-- At the Fermi energy qs·Vs/(1 + r) of the wrong calculation, the equilibrium relation Q = C_Q·E_F/qs gives the charge Cs·Vs·r/(1 + r). -/
theorem equilibrium_charge_at_wrong_fermi_energy (gs qs hb Vs Cs r mCs : ℝ) (hgs : 0 < gs) (hqs : 0 < qs) (hhb : 0 < hb) (hVs : 0 < Vs)
    (hCs : 0 < Cs) (hr : 0 < r) (emCs : mCs = π * hb ^ 2 * Cs / (gs * qs ^ 2)) :
    qs ^ 2 * gs * (r * mCs) / (π * hb ^ 2) * (qs * Vs / (1 + r)) / qs = Cs * Vs * r / (1 + r) := by
  subst emCs
  field_simp

/-- With only forward-moving states filled, so that Q = C_Q·E_F/(2·qs), the Fermi energy 2·qs·Vs/(2 + r) satisfies the gate relation. -/
theorem fermi_energy_satisfies_gate_relation_with_half_filled_charge (gs qs hb Vs Cs r mCs : ℝ) (hgs : 0 < gs) (hqs : 0 < qs) (hhb : 0 < hb) (hVs : 0 < Vs)
    (hCs : 0 < Cs) (hr : 0 < r) (emCs : mCs = π * hb ^ 2 * Cs / (gs * qs ^ 2)) :
    2 * qs * Vs / (2 + r) / qs + qs ^ 2 * gs * (r * mCs) / (π * hb ^ 2) * (2 * qs * Vs / (2 + r)) / (2 * qs * Cs) = Vs := by
  subst emCs
  field_simp

/-- At the Fermi energy 2·qs·Vs/(2 + r), the charge C_Q·E_F/(2·qs) of the forward-moving states equals Cs·Vs·r/(2 + r). -/
theorem half_filled_charge_at_saturation_fermi_energy (gs qs hb Vs Cs r mCs : ℝ) (hgs : 0 < gs) (hqs : 0 < qs) (hhb : 0 < hb) (hVs : 0 < Vs)
    (hCs : 0 < Cs) (hr : 0 < r) (emCs : mCs = π * hb ^ 2 * Cs / (gs * qs ^ 2)) :
    qs ^ 2 * gs * (r * mCs) / (π * hb ^ 2) * (2 * qs * Vs / (2 + r)) / (2 * qs) = Cs * Vs * r / (2 + r) := by
  subst emCs
  field_simp

/-- When the band mass equals mCs, that is at r = 1, the half-filled quantum capacitance C_Q/2 equals half the insulator capacitance. -/
theorem half_filled_capacitance_at_mass_scale_eq_half_insulator_capacitance (gs qs hb Cs mCs : ℝ) (hgs : 0 < gs) (hqs : 0 < qs) (hhb : 0 < hb) (hCs : 0 < Cs)
    (emCs : mCs = π * hb ^ 2 * Cs / (gs * qs ^ 2)) :
    qs ^ 2 * gs * mCs / (π * hb ^ 2) / 2 = Cs / 2 := by
  subst emCs
  field_simp

end ChargeAndFermiEnergyInA
